import Mathlib

/-!
# Quasiparticle weight, energy and gap of the Hubbard model in the Gutzwiller approximation

The paramagnetic one-band Hubbard model is treated at zero temperature in the Gutzwiller approximation (Kotliar–Ruckenstein saddle point). The energy per site is E = ε₀Z + UD, with free kinetic energy ε₀ < 0, repulsion U, quasiparticle weight Z and double occupancy D. A site is empty, singly occupied (per spin) or doubly occupied with probabilities e², p² and d² = D, where e²+2p²+d² = 1. The symbol q is the hole doping 1−n at filling n, y = (e+d)², and Z = 4p²y/(1−q²).

At half filling, w = |ε₀|, U_c = 8w and u = U/U_c. The energy minimum at D = (1−u)/4 for u ≤ 1 and the gap Δ = U√(1−1/u) for u > 1 are taken as given. The symbol s stands for u, U or u−1, as each comment specifies.
-/

open Real

namespace QuasiparticleWeightEnergyAndGapOf

/-- For the amplitudes e = (y+q)/(2√y) and d = (y−q)/(2√y), the probabilities of an empty and a doubly occupied site differ by the doping: e² − d² = q. -/
theorem empty_minus_double_occupancy_eq_doping (y q : ℝ) (hy : 0 < y) (hq : 0 < q) :
    ((y + q) / (2 * √y)) ^ 2 - ((y - q) / (2 * √y)) ^ 2 = q := by
  field_simp
  rw [Real.sq_sqrt (by positivity)]
  ring

/-- With e² = (y+q)²/(4y) and d² = (y−q)²/(4y), the total probability of single occupancy, 2p² = 1 − e² − d², equals 1 − (y²+q²)/(2y). -/
theorem single_occupancy_in_terms_of_y (y q : ℝ) (hy : 0 < y) (hq : 0 < q) :
    1 - (y + q) ^ 2 / (4 * y) - (y - q) ^ 2 / (4 * y) = 1 - (y ^ 2 + q ^ 2) / (2 * y) := by
  ring

/-- With 2p² = 1 − (y²+q²)/(2y) and q² ≠ 1, the quasiparticle weight Z = 4p²y/(1−q²) equals 1 − (1−y)²/(1−q²). -/
theorem quasiparticle_weight_in_terms_of_y (y q : ℝ) (hy : 0 < y) (hq : 0 < q) (hne : 1 - q ^ 2 ≠ 0) :
    2 * (1 - (y ^ 2 + q ^ 2) / (2 * y)) * y / (1 - q ^ 2) = 1 - (1 - y) ^ 2 / (1 - q ^ 2) := by
  field_simp
  ring

/-- Here s = u. At D = (1−s)/4, the half-filling quasiparticle weight Z = 8D(1−2D) equals 1 − s². -/
theorem half_filling_weight_eq_one_sub_coupling_sq (s : ℝ) (hs : 0 < s) :
    8 * ((1 - s) / 4) * (1 - 2 * ((1 - s) / 4)) = 1 - s ^ 2 := by
  ring

/-- Here s = u. At D = (1−s)/4, the half-filling energy in units of |ε₀|, −8D(1−2D) + 8sD, equals −(1−s)². -/
theorem half_filling_energy_eq_neg_sq_of_one_sub_coupling (s : ℝ) (hs : 0 < s) :
    (-8) * ((1 - s) / 4) * (1 - 2 * ((1 - s) / 4)) + 8 * s * ((1 - s) / 4) = -(1 - s) ^ 2 := by
  ring

/-- Here s = U. The energy −w(1 − s/(8w))² of the half-filled metal is the sum of the free kinetic energy −w, the Hartree term s/4 and the correlation term −s²/(64w). -/
theorem half_filling_energy_eq_kinetic_plus_hartree_plus_correlation (w s : ℝ) (hw : 0 < w) (hs : 0 < s) :
    (-w) * (1 - s / (8 * w)) ^ 2 = (-w) + s / 4 - s ^ 2 / (64 * w) := by
  field_simp
  ring

/-- Here s = u − 1 > 0. The squared gap in units of U_c, (Δ/U_c)² = (1+s)²(1 − 1/(1+s)), equals s + s². -/
theorem squared_gap_eq_linear_plus_quadratic (s : ℝ) (hs : 0 < s) :
    (1 + s) ^ 2 * (1 - 1 / (1 + s)) = s + s ^ 2 := by
  field_simp
  ring

end QuasiparticleWeightEnergyAndGapOf
